import Mathlib

/-!
# Anodic oxide growth with slow dissolution

A uniform oxide film grows anodically on silicon at a constant voltage ΔV across the oxide, while the electrolyte dissolves it at a constant rate. The growth current density follows the high-field law j = j₀ exp(β ΔV/L), where L is the oxide thickness, and all of this current forms oxide. The dissolution rate corresponds to a current density j_d > j₀.

In the theorems, bb is the product β ΔV, which is a length, and lam is ln(j_d/j₀). The variable w is ln(j/j_d), so that L = bb/(lam + w); it is zero in the steady state, where L = bb/lam, and positive while the film grows. The dissolution rate in thickness per time is vv, and yy is the oxide thickness as a variable. The net growth rate dL/dt is vv (exp(bb/yy − lam) − 1).
-/

open Real

namespace AnodicOxideGrowthWithSlowDissolution

/-- For a growing film, the derivative of the oxide thickness bb/(lam + w) with respect to w is −(L_s/lam)/(1 + w/lam)², where L_s = bb/lam is the steady-state thickness. -/
theorem deriv_thickness_wrt_log_current_ratio (lam bb w : ℝ) (hlam : 0 < lam) (hbb : 0 < bb) (hw : 0 < w) :
    deriv (fun w ↦ bb / (lam + w)) w = (-(bb / lam)) / lam / (1 + w / lam) ^ 2 := by
  have hder : HasDerivAt (fun w ↦ bb / (lam + w)) _ w :=
    (hasDerivAt_const _ bb).fun_div ((hasDerivAt_id' _).const_add lam) (by positivity)
  rw [hder.deriv]
  field_simp
  ring

/-- At the steady-state thickness bb/lam, the derivative of the net growth rate with respect to the oxide thickness is −vv lam²/bb. -/
theorem deriv_net_growth_rate_at_steady_thickness (lam bb vv : ℝ) (hlam : 0 < lam) (hbb : 0 < bb) (hvv : 0 < vv) :
    deriv (fun yy ↦ vv * (exp (bb / yy - lam) - 1)) (bb / lam) = (-vv) * lam ^ 2 / bb := by
  have hder : HasDerivAt (fun yy ↦ vv * (exp (bb / yy - lam) - 1)) _ (bb / lam) :=
    ((((hasDerivAt_const _ bb).fun_div (hasDerivAt_id' _) (by positivity)).sub_const lam).exp.sub_const 1).const_mul vv
  rw [hder.deriv]
  simp only [Real.exp_add, Real.exp_sub, Real.exp_neg]
  field_simp
  ring

end AnodicOxideGrowthWithSlowDissolution
